import Mathlib

/-!
# The exchange hole of a Slater determinant and of the uniform electron gas

The exchange hole of a collinear Slater determinant is −Σ_σ |γ_σ|²/n, with γ_σ the density matrix of spin σ and n the total density (atomic units). The spin densities are n(1 ± z)/2, z being the polarisation.

In a two-electron example with equal spins, pa1, pa2 and pb1, pb2 are the orbitals √2 sin(πy), √2 sin(2πy) at positions y = a and y = b; gab is their density matrix.

In the uniform gas, k is the Fermi wave number of one spin, n_σ = k³/(6π²) its density, u the distance from the reference electron, and x = ku. sj0 and sj1 are the spherical Bessel functions j₀(x), j₁(x), and ff is f(x) = 3j₁(x)/x = γ_σ/n_σ. The hole of spin σ is −n_σ f². The exchange energy per electron is half the hole's integral over space, weighted by 1/u.
-/

open Real

namespace TheExchangeHoleOfASlater

/-- For two electrons of equal spin in the orbitals √2 sin(πy) and √2 sin(2πy), the squared determinant of the orbital values at a and b equals the product of the densities at a and b minus the square of the density matrix gab. -/
theorem two_orbital_pair_density_eq_density_product_sub_density_matrix_sq (a b pa1 pa2 pb1 pb2 gab : ℝ) (ha : 0 < a) (hb : 0 < b) (epa1 : pa1 = √2 * sin (π * a))
    (epa2 : pa2 = √2 * sin (2 * π * a)) (epb1 : pb1 = √2 * sin (π * b))
    (epb2 : pb2 = √2 * sin (2 * π * b)) (egab : gab = pa1 * pb1 + pa2 * pb2) :
    (pa1 * pb2 - pa2 * pb1) ^ 2 = (pa1 ^ 2 + pa2 ^ 2) * (pb1 ^ 2 + pb2 ^ 2) - gab ^ 2 := by
  subst egab epb2 epb1 epa2 epa1
  ring

/-- For spin densities n↑ = n(1 + z)/2 and n↓ = n(1 − z)/2 with positive n and z, the on-top depth (n↑² + n↓²)/n of the exchange hole equals n(1 + z²)/2. -/
theorem on_top_hole_depth_in_terms_of_polarisation (n z : ℝ) (hn : 0 < n) (hz : 0 < z) :
    ((n * (1 + z) / 2) ^ 2 + (n * (1 - z) / 2) ^ 2) / n = n * (1 + z ^ 2) / 2 := by
  field_simp
  ring

/-- In the unpolarised uniform gas, where each spin has density n/2, the depth 2(n/2)² f(x)²/n of the exchange hole equals (9n/2)(j₁(x)/x)². -/
theorem unpolarised_gas_hole_depth_in_terms_of_bessel_j1 (x n sj1 ff : ℝ) (hx : 0 < x) (hn : 0 < n) (esj1 : sj1 = (sin x - x * cos x) / x ^ 2)
    (eff : ff = 3 * sj1 / x) :
    2 * (n / 2) ^ 2 * ff ^ 2 / n = 9 * n / 2 * (sj1 / x) ^ 2 := by
  subst eff esj1
  field_simp
  ring

/-- For x > 0, the derivative of j₀(x)² + j₁(x)² with respect to x is −4j₁(x)²/x. -/
theorem deriv_j0_sq_add_j1_sq (x sj1 : ℝ) (hx : 0 < x) (esj1 : sj1 = (sin x - x * cos x) / x ^ 2) :
    deriv (fun x ↦ (sin x / x) ^ 2 + ((sin x - x * cos x) / x ^ 2) ^ 2) x = (-4) * sj1 ^ 2 / x := by
  subst esj1
  have hder : HasDerivAt (fun x ↦ (sin x / x) ^ 2 + ((sin x - x * cos x) / x ^ 2) ^ 2) _ x :=
    (((hasDerivAt_id' _).sin.fun_div (hasDerivAt_id' _) (by positivity)).fun_pow 2).fun_add ((((hasDerivAt_id' _).sin.fun_sub ((hasDerivAt_id' _).fun_mul (hasDerivAt_id' _).cos)).fun_div ((hasDerivAt_id' _).fun_pow 2) (by positivity)).fun_pow 2)
  rw [hder.deriv]
  grind

/-- For x > 0, the derivative of x[j₀(x)² + j₁(x)²] with respect to x is j₀(x)² − 3j₁(x)². -/
theorem deriv_x_mul_j0_sq_add_j1_sq (x sj0 sj1 : ℝ) (hx : 0 < x) (esj0 : sj0 = sin x / x)
    (esj1 : sj1 = (sin x - x * cos x) / x ^ 2) :
    deriv (fun x ↦ x * ((sin x / x) ^ 2 + ((sin x - x * cos x) / x ^ 2) ^ 2)) x = sj0 ^ 2 - 3 * sj1 ^ 2 := by
  subst esj1 esj0
  have hder : HasDerivAt (fun x ↦ x * ((sin x / x) ^ 2 + ((sin x - x * cos x) / x ^ 2) ^ 2)) _ x :=
    (hasDerivAt_id' _).fun_mul ((((hasDerivAt_id' _).sin.fun_div (hasDerivAt_id' _) (by positivity)).fun_pow 2).fun_add ((((hasDerivAt_id' _).sin.fun_sub ((hasDerivAt_id' _).fun_mul (hasDerivAt_id' _).cos)).fun_div ((hasDerivAt_id' _).fun_pow 2) (by positivity)).fun_pow 2))
  rw [hder.deriv]
  grind

/-- For positive u and k, the derivative of −(3k/(4π))[1 − j₀(ku)² − j₁(ku)²] with respect to u is −2πu n_σ f(ku)², with n_σ = k³/(6π²). This is the exchange energy per unit distance that the hole of one spin contributes at distance u in the uniform gas. -/
theorem antiderivative_of_radial_exchange_energy_integrand (u k : ℝ) (hu : 0 < u) (hk : 0 < k) :
    deriv (fun u ↦ (-3) * k / (4 * π) * (1 - (sin (k * u) / (k * u)) ^ 2 - ((sin (k * u) - k * u * cos (k * u)) / (k * u) ^ 2) ^ 2)) u = (-2) * π * u * k ^ 3 / (6 * π ^ 2) * (3 * ((sin (k * u) - k * u * cos (k * u)) / (k * u) ^ 2) / (k * u)) ^ 2 := by
  have hder : HasDerivAt (fun u ↦ (-3) * k / (4 * π) * (1 - (sin (k * u) / (k * u)) ^ 2 - ((sin (k * u) - k * u * cos (k * u)) / (k * u) ^ 2) ^ 2)) _ u :=
    ((((((hasDerivAt_id' _).const_mul k).sin.fun_div ((hasDerivAt_id' _).const_mul k) (by positivity)).fun_pow 2).const_sub 1).fun_sub (((((hasDerivAt_id' _).const_mul k).sin.fun_sub (((hasDerivAt_id' _).const_mul k).fun_mul ((hasDerivAt_id' _).const_mul k).cos)).fun_div (((hasDerivAt_id' _).const_mul k).fun_pow 2) (by positivity)).fun_pow 2)).const_mul ((-3) * k / (4 * π))
  rw [hder.deriv]
  grind

end TheExchangeHoleOfASlater
